import Mathlib

/-!
# Weights of the core-polarisation, orbital and spin-dipolar nuclear relaxation in cubic d bands

A spin-½ nucleus at a cubic site relaxes by golden-rule scattering of independent s and d electrons, with on-site hyperfine coupling, one d radial function and no spin–orbit coupling. The d contribution to 1/(T₁T) is proportional to qf·(N_d·H_cp)² + (pf + pdf)·(N_d·H_orb)². Here N_d is the d density of states at the Fermi level; H_cp and H_orb are the core-polarisation and orbital hyperfine fields. The dimensionless weights qf, pf and pdf belong to core-polarisation, orbital and spin-dipolar relaxation.

f is the t₂g fraction of N_d, assumed positive. Orbital a has the share nₐ: uu = f/3 for each t₂g orbital, vv = (1 − f)/2 for each e_g orbital. With the dipolar tensor D_ij = 3xᵢxⱼ/r² − δᵢⱼ, define S_j = Σ nₐn_b|⟨a|D_zj|b⟩|², summed over d-orbital pairs. Sxf is S_x, which equals S_y. Matrix elements are taken as given.
-/

open Real

namespace WeightsOfTheCorePolarisationOrbital

/-- The orbital weight 2·uu² + 8·uu·vv equals (2f/3)(2 − 5f/3). -/
theorem orbital_weight_in_t2g_fraction (f pf uu vv : ℝ) (hf : 0 < f) (epf : pf = 2 * f / 3 * (2 - 5 * f / 3)) (euu : uu = f / 3)
    (evv : vv = (1 - f) / 2) :
    2 * uu ^ 2 + 8 * uu * vv = pf := by
  subst evv euu epf
  ring

/-- The weighted sum of the squared elements of D_zx, with 3/7 within t₂g and 3/7 and √3/7 between t₂g and e_g, each counted twice, equals Sxf = (18·uu² + 24·uu·vv)/49. -/
theorem dipolar_zx_sum_from_matrix_elements (f uu vv Sxf : ℝ) (hf : 0 < f) (euu : uu = f / 3) (evv : vv = (1 - f) / 2)
    (eSxf : Sxf = (18 * uu ^ 2 + 24 * uu * vv) / 49) :
    2 * uu ^ 2 * (3 / 7) ^ 2 + 2 * uu * vv * ((3 / 7) ^ 2 + (√3 / 7) ^ 2) = Sxf := by
  subst eSxf evv euu
  field_simp
  rw [Real.sq_sqrt (by positivity)]
  ring

/-- With S_z = (24·uu² + 32·vv²)/49 and S_x = S_y = Sxf, a quarter of the total of the three sums equals the spin-dipolar weight (5f² − 6f + 6)/147. -/
theorem dipolar_weight_from_three_sums (f uu vv Sxf pdf : ℝ) (hf : 0 < f) (euu : uu = f / 3) (evv : vv = (1 - f) / 2)
    (eSxf : Sxf = (18 * uu ^ 2 + 24 * uu * vv) / 49)
    (epdf : pdf = (5 * f ^ 2 - 6 * f + 6) / 147) :
    ((24 * uu ^ 2 + 32 * vv ^ 2) / 49 + 2 * Sxf) / 4 = pdf := by
  subst epdf eSxf evv euu
  ring

/-- The spin-dipolar weight written in the orbital shares, (15·uu² + 12·uu·vv + 8·vv²)/49, equals (5f² − 6f + 6)/147. -/
theorem dipolar_weight_in_t2g_fraction (f pdf uu vv : ℝ) (hf : 0 < f) (epdf : pdf = (5 * f ^ 2 - 6 * f + 6) / 147)
    (euu : uu = f / 3) (evv : vv = (1 - f) / 2) :
    (15 * uu ^ 2 + 12 * uu * vv + 8 * vv ^ 2) / 49 = pdf := by
  subst evv euu epdf
  ring

/-- The core-polarisation weight f²/3 + (1 − f)²/2 equals 1/5 + (5/6)(f − 3/5)². -/
theorem core_polarisation_weight_completed_square (f qf : ℝ) (hf : 0 < f) (eqf : qf = f ^ 2 / 3 + (1 - f) ^ 2 / 2) :
    qf = 1 / 5 + 5 / 6 * (f - 3 / 5) ^ 2 := by
  subst eqf
  ring

/-- The orbital weight (2f/3)(2 − 5f/3) equals 2/5 − (10/9)(f − 3/5)². -/
theorem orbital_weight_completed_square (f pf : ℝ) (hf : 0 < f) (epf : pf = 2 * f / 3 * (2 - 5 * f / 3)) :
    pf = 2 / 5 - 10 / 9 * (f - 3 / 5) ^ 2 := by
  subst epf
  ring

/-- The spin-dipolar weight (5f² − 6f + 6)/147 equals 1/35 + (5/147)(f − 3/5)². -/
theorem dipolar_weight_completed_square (f pdf : ℝ) (hf : 0 < f) (epdf : pdf = (5 * f ^ 2 - 6 * f + 6) / 147) :
    pdf = 1 / 35 + 5 / 147 * (f - 3 / 5) ^ 2 := by
  subst epdf
  ring

/-- The spin-dipolar weight minus the orbital weight, multiplied by 441, equals 505f² − 606f + 18. -/
theorem dipolar_minus_orbital_weight (f pdf pf : ℝ) (hf : 0 < f) (epdf : pdf = (5 * f ^ 2 - 6 * f + 6) / 147)
    (epf : pf = 2 * f / 3 * (2 - 5 * f / 3)) :
    441 * (pdf - pf) = 505 * f ^ 2 - 606 * f + 18 := by
  subst epf epdf
  ring

end WeightsOfTheCorePolarisationOrbital
